import Mathlib

/-!
# Tunnel current in a staircase-programmed floating-gate cell

A floating-gate cell is programmed by equally long control-gate pulses, each higher than the last by the voltage dd. Electrons tunnel through a charge-free oxide of thickness tx onto the floating gate, which has charge −q and potential vf. Its capacitances are cc to the control gate, at potential vc, and cj to the other electrodes, treated as one at potential vj.

The Fowler–Nordheim exponent is −bb/ff at oxide field ff. For the pulses it is linearised about a fixed field, called ff in the last theorem, with constant prefactor; i0 is the current at that field. The ratio y of i0 to the current grows at the rate ksym, by g per pulse. Each voltage step raises the exponent by p, also called ssym, and so multiplies y by exp(−p). In the steady staircase, y starts each pulse at yfix.
-/

open Real

namespace TunnelCurrentInAStaircaseProgrammed

/-- With the floating-gate potential vf = (cc·vc + cj·vj − q)/(cc + cj), the charges on the gate's two capacitances add up to −q. -/
theorem floating_gate_potential_satisfies_charge_balance (cc cj vc vj q vf : ℝ) (hcc : 0 < cc) (hcj : 0 < cj) (hvc : 0 < vc) (hvj : 0 < vj)
    (hq : 0 < q) (evf : vf = (cc * vc + cj * vj - q) / (cc + cj)) :
    cc * (vf - vc) + cj * (vf - vj) = -q := by
  subst evf
  field_simp
  ring

/-- The derivative of the Fowler–Nordheim exponent −bb/ff with respect to the oxide field ff is bb/ff². -/
theorem deriv_tunnelling_exponent_wrt_field (bb ff : ℝ) (hbb : 0 < bb) (hff : 0 < ff) :
    deriv (fun ff ↦ (-bb) / ff) ff = bb / ff ^ 2 := by
  have hder : HasDerivAt (fun ff ↦ (-bb) / ff) _ ff :=
    (hasDerivAt_const _ (-bb)).fun_div (hasDerivAt_id' _) (by positivity)
  rw [hder.deriv]
  ring

/-- The value yfix = g/(exp(p) − 1) of the inverse current ratio returns to itself after it grows by g during a pulse and is multiplied by exp(−p) at the next voltage step. -/
theorem steady_pulse_start_value_is_fixed_point (p g yfix : ℝ) (hp : 0 < p) (hg : 0 < g) (hne : exp p - 1 ≠ 0)
    (eyfix : yfix = g / (exp p - 1)) :
    exp (-p) * (yfix + g) = yfix := by
  subst eyfix
  simp only [Real.exp_add, Real.exp_sub, Real.exp_neg]
  field_simp
  ring

/-- The charge tunnelling in one pulse of the steady staircase, written as i0·ssym/ksym, equals the control-gate capacitance cc times the voltage step dd. -/
theorem steady_charge_per_pulse_eq_capacitance_mul_step (cc cj bb ff i0 dd tx ksym ssym : ℝ) (hcc : 0 < cc) (hcj : 0 < cj) (hbb : 0 < bb)
    (hff : 0 < ff) (hi0 : 0 < i0) (hdd : 0 < dd) (htx : 0 < tx)
    (eksym : ksym = bb * i0 / (ff ^ 2 * (cc + cj) * tx))
    (essym : ssym = cc / (cc + cj) * dd * bb / (tx * ff ^ 2)) :
    i0 * ssym / ksym = cc * dd := by
  subst essym eksym
  field_simp

end TunnelCurrentInAStaircaseProgrammed
